import Mathlib

/-!
# Optical phonon shifts in a diamond-structure crystal under biaxial strain

A cubic crystal with the diamond structure has a triply degenerate optical phonon of angular frequency w0 at the zone centre. It is stretched equally along the cubic axes x and y, with tensile strain epar along each and no shear strain. The surface normal to z is free of stress, so the normal strain along z is ezb = −2·C12/C11·epar, where C11 and C12 are the elastic stiffnesses.

To first order in strain, the squared angular frequency of a mode polarised along a cubic axis changes by p times the normal strain along that axis plus q times the sum of the normal strains along the other two. The first-order shift in angular frequency is this change divided by 2·w0. The mode polarised along z is a singlet, and those along x and y form a doublet.
-/

open Real

namespace OpticalPhononShiftsInADiamond

/-- The first-order angular frequency shift of the singlet, (p·ezb + 2·q·epar)/(2·w0), equals epar·(q − p·C12/C11)/w0 when the surface normal to z is free of stress. -/
theorem singlet_shift_under_biaxial_strain (p q w0 C11 C12 epar ezb : ℝ) (hw0 : 0 < w0) (hC11 : 0 < C11) (hC12 : 0 < C12)
    (hepar : 0 < epar) (eezb : ezb = (-2) * C12 / C11 * epar) :
    (p * ezb + 2 * q * epar) / (2 * w0) = epar * (q - p * C12 / C11) / w0 := by
  subst eezb
  ring

/-- The first-order angular frequency shift of the doublet, (p·epar + q·(epar + ezb))/(2·w0), equals epar·(p + q − 2·q·C12/C11)/(2·w0) when the surface normal to z is free of stress. -/
theorem doublet_shift_under_biaxial_strain (p q w0 C11 C12 epar ezb : ℝ) (hw0 : 0 < w0) (hC11 : 0 < C11) (hC12 : 0 < C12)
    (hepar : 0 < epar) (eezb : ezb = (-2) * C12 / C11 * epar) :
    (p * epar + q * (epar + ezb)) / (2 * w0) = epar * (p + q - 2 * q * C12 / C11) / (2 * w0) := by
  subst eezb
  ring

end OpticalPhononShiftsInADiamond
